import Mathlib

/-!
# Nitric oxide from the decomposition of N₂O

A parcel of pure N₂O decomposes by three reactions: N₂O + M → N₂ + O + M, N₂O + O → 2 NO and N₂O + O → N₂ + O₂, where M is any collision partner. The parcel exchanges no atoms with its surroundings, and the products do not react further. Attack by O atoms is fast compared with dissociation, so that every released O atom attacks an N₂O molecule and no free O accumulates.

The symbol b is the fraction of these attacks that make NO, taken as constant, and X is the fraction of the original N₂O already consumed. The mole fraction of NO in the whole gas, remaining N₂O included, is then 2bX/(2 + X). In the fully decomposed gas, the ratio of the NO mole fraction to the O₂ mole fraction is 2b/(1 − b).
-/

open Real

namespace NitricOxideFromTheDecompositionOf

/-- The derivative of the NO mole fraction 2bX/(2 + X) with respect to the consumed fraction X of the N₂O is 4b/(2 + X)², for positive b and X. -/
theorem deriv_nitric_oxide_mole_fraction (b X : ℝ) (hb : 0 < b) (hX : 0 < X) :
    deriv (fun X ↦ 2 * b * X / (2 + X)) X = 4 * b / (2 + X) ^ 2 := by
  have hder : HasDerivAt (fun X ↦ 2 * b * X / (2 + X)) _ X :=
    ((hasDerivAt_id' _).const_mul (2 * b)).fun_div ((hasDerivAt_id' _).const_add 2) (by positivity)
  rw [hder.deriv]
  ring

/-- If r = 2b/(1 − b) is the ratio of NO to O₂ in the fully decomposed gas, then r/(2 + r) equals the branching fraction b, for positive b and nonzero 1 − b and 2 + r. -/
theorem branching_fraction_from_nitric_oxide_oxygen_ratio (b : ℝ) (hb : 0 < b) (hne : 2 + 2 * b / (1 - b) ≠ 0) (hne1 : 1 - b ≠ 0) :
    2 * b / (1 - b) / (2 + 2 * b / (1 - b)) = b := by
  field_simp
  ring

end NitricOxideFromTheDecompositionOf
